import Mathlib

/-!
# Second-order diagrams on one site and the exchange kernel of an electron gas

Two grand-canonical fermion systems are considered, with β = 1/(k_BT).

First, one site has two spin states, each with reference occupation fs, and interaction V = Un↑n↓. The second cumulant of βV in the reference ensemble sums three connected diagrams: two contribute (βU)²fs³(1−fs) each, the third (βU)²fs²(1−fs)².

Second, in an electron gas with effective mass m*, u and up are two wavenumbers divided by √(2m*k_BT)/ħ. The occupation is f(u) = 1/(exp(u²−η)+1), where η is β times the chemical potential measured from the band edge. At fixed temperature, the first-order exchange term of the grand potential per volume is proportional to −J, where J = ∬u·up·ln|(u+up)/(u−up)|·f(u)f(up) du dup over positive u and up. The derivative dJ/dη is the principal-value integral of f(u)f(up) times the kernel 2up²/(up²−u²).

The diagram values and the kernel are taken as given.
-/

open Real

namespace SecondOrderDiagramsOnOneSite

/-- For a positive occupation fs, the three connected diagram contributions to the second cumulant of βU n↑n↓, in units of (βU)², add up as 2fs³(1 − fs) + fs²(1 − fs)² = fs²(1 − fs²). -/
theorem sum_of_connected_second_order_diagrams (fs : ℝ) (hfs : 0 < fs) :
    2 * fs ^ 3 * (1 - fs) + fs ^ 2 * (1 - fs) ^ 2 = fs ^ 2 * (1 - fs ^ 2) := by
  ring

/-- For distinct positive reduced wavenumbers u and up, the average of the kernel 2up²/(up² − u²) and its image under u ↔ up equals 1. -/
theorem symmetrised_exchange_kernel_eq_one (u up : ℝ) (hu : 0 < u) (hup : 0 < up) (hne : up ^ 2 - u ^ 2 ≠ 0)
    (hne1 : u ^ 2 - up ^ 2 ≠ 0) :
    (2 * up ^ 2 / (up ^ 2 - u ^ 2) + 2 * u ^ 2 / (u ^ 2 - up ^ 2)) / 2 = 1 := by
  field_simp
  ring

end SecondOrderDiagramsOnOneSite
